import Mathlib

/-!
# Growth of a compound layer behind a diffusion barrier

A compound layer grows between a diffusion barrier of fixed thickness and a metal. Mobile atoms cross the barrier and then the compound by quasi-steady, one-dimensional Fick diffusion, and react at the boundary between compound and metal, where their concentration is held at zero.

bs and ws are the thicknesses of barrier and compound, Ds and Dc the diffusivities in them. cs is the concentration drop across both layers together, and Ci is the concentration at the boundary between barrier and compound. The diffusion resistance of a layer is its thickness divided by its diffusivity. vs is the compound volume formed per arriving atom, ts is the time since growth began at zero compound thickness, and wsol is the compound thickness at ts given by the closed-form growth law.
-/

open Real

namespace GrowthOfACompoundLayerBehind

/-- For the given boundary concentration Ci, the Fick flux through the barrier equals the total concentration drop divided by the sum of the two diffusion resistances. -/
theorem barrier_flux_eq_drop_div_total_resistance (bs ws Ds Dc cs Ci : ℝ) (hbs : 0 < bs) (hws : 0 < ws) (hDs : 0 < Ds) (hDc : 0 < Dc)
    (hcs : 0 < cs) (eCi : Ci = cs * (ws / Dc) / (bs / Ds + ws / Dc)) :
    Ds * (cs - Ci) / bs = cs / (bs / Ds + ws / Dc) := by
  subst eCi
  field_simp
  ring

/-- For the same boundary concentration Ci, the Fick flux through the compound equals the total concentration drop divided by the sum of the two diffusion resistances. -/
theorem compound_flux_eq_drop_div_total_resistance (bs ws Ds Dc cs Ci : ℝ) (hbs : 0 < bs) (hws : 0 < ws) (hDs : 0 < Ds) (hDc : 0 < Dc)
    (hcs : 0 < cs) (eCi : Ci = cs * (ws / Dc) / (bs / Ds + ws / Dc)) :
    Dc * Ci / ws = cs / (bs / Ds + ws / Dc) := by
  subst eCi
  field_simp

/-- The time derivative of the closed-form compound thickness at ts equals vs · cs divided by the sum of the two diffusion resistances at the thickness wsol. -/
theorem deriv_thickness_eq_growth_rate (bs Ds Dc cs vs ts wsol : ℝ) (hbs : 0 < bs) (hDs : 0 < Ds) (hDc : 0 < Dc) (hcs : 0 < cs)
    (hvs : 0 < vs) (hts : 0 < ts) (hne : bs / Ds + wsol / Dc ≠ 0)
    (ewsol : wsol = √((bs * Dc / Ds) ^ 2 + 2 * Dc * vs * cs * ts) - bs * Dc / Ds) :
    deriv (fun ts ↦ √((bs * Dc / Ds) ^ 2 + 2 * Dc * vs * cs * ts) - bs * Dc / Ds) ts = vs * cs / (bs / Ds + wsol / Dc) := by
  subst ewsol
  have hder : HasDerivAt (fun ts ↦ √((bs * Dc / Ds) ^ 2 + 2 * Dc * vs * cs * ts) - bs * Dc / Ds) _ ts :=
    ((((hasDerivAt_id' _).const_mul (2 * Dc * vs * cs)).const_add ((bs * Dc / Ds) ^ 2)).sqrt (by positivity)).sub_const (bs * Dc / Ds)
  rw [hder.deriv]
  field_simp
  ring

end GrowthOfACompoundLayerBehind
